import Mathlib

/-!
# Reversible pairing of donor and acceptor ions in a semiconductor

In a uniform semiconductor layer at fixed temperature, mobile donor ions M⁺ and fixed acceptor ions A⁻ form neutral pairs, M⁺ + A⁻ ⇌ MA. Pairing is the only reaction, and there are no pairs at the start. The pair density x obeys dx/dt = sk·(sa − x)·(sb − x) − sr·x, where sa and sb are the initial donor and acceptor densities, sk is the rate constant of pair formation and sr that of break-up.

The right-hand side vanishes at two values of x, whose sum is ss. The smaller, r1 or su, is the equilibrium pair density; the larger is r2 or sv, and sd = sv − su. At time st the pair density is xs, and E1 = exp(−sk·sd·st). In the last theorem, sx is the equilibrium pair density as a variable.
-/

open Real

namespace ReversiblePairingOfDonorAndAcceptor

/-- The discriminant of the quadratic equation for the stationary pair densities equals the square of the difference of the initial ion densities plus two terms containing the ratio of the break-up constant to the formation constant. -/
theorem discriminant_of_stationary_pair_density_equation (sa sb sk sr ss : ℝ) (hsa : 0 < sa) (hsb : 0 < sb) (hsk : 0 < sk) (hsr : 0 < sr)
    (ess : ss = sa + sb + sr / sk) :
    ss ^ 2 - 4 * sa * sb = (sa - sb) ^ 2 + 2 * (sa + sb) * sr / sk + (sr / sk) ^ 2 := by
  subst ess
  ring

/-- The relaxation rate, the formation constant times the difference of the two roots, equals the formation constant times the sum of the free donor and acceptor densities at equilibrium, plus the break-up constant. -/
theorem relaxation_rate_from_equilibrium_ion_densities (sa sb sk sr ss r1 r2 : ℝ) (hsa : 0 < sa) (hsb : 0 < sb) (hsk : 0 < sk) (hsr : 0 < sr)
    (ess : ss = sa + sb + sr / sk) (er1 : r1 = (ss - √(ss ^ 2 - 4 * sa * sb)) / 2)
    (er2 : r2 = (ss + √(ss ^ 2 - 4 * sa * sb)) / 2) :
    sk * (r2 - r1) = sk * (sa - r1 + (sb - r1)) + sr := by
  subst er2 er1 ess
  field_simp
  ring

/-- The time derivative of the closed expression for the pair density equals the formation constant times the product of the distances of the pair density from the two roots. -/
theorem pair_density_satisfies_factored_rate_equation (sk st su sd sv E1 xs : ℝ) (hsk : 0 < sk) (hst : 0 < st) (hsu : 0 < su) (hsd : 0 < sd)
    (hne : sv - su * E1 ≠ 0) (hne1 : su + sd - su * exp ((-sk) * sd * st) ≠ 0)
    (esv : sv = su + sd) (eE1 : E1 = exp ((-sk) * sd * st))
    (exs : xs = su * sv * (1 - E1) / (sv - su * E1)) :
    deriv (fun st ↦ su * (su + sd) * (1 - exp ((-sk) * sd * st)) / (su + sd - su * exp ((-sk) * sd * st))) st = sk * (su - xs) * (sv - xs) := by
  subst exs eE1 esv
  have hder : HasDerivAt (fun st ↦ su * (su + sd) * (1 - exp ((-sk) * sd * st)) / (su + sd - su * exp ((-sk) * sd * st))) _ st :=
    ((((hasDerivAt_id' _).const_mul ((-sk) * sd)).exp.const_sub 1).const_mul (su * (su + sd))).fun_div ((((hasDerivAt_id' _).const_mul ((-sk) * sd)).exp.const_mul su).const_sub (su + sd)) hne1
  rw [hder.deriv]
  grind

/-- The closed expression for the pair density gives zero at time zero. -/
theorem pair_density_zero_at_start (sk su sd : ℝ) (hsk : 0 < sk) (hsu : 0 < su) (hsd : 0 < sd)
    (hne : su + sd - su * exp ((-sk) * sd * 0) ≠ 0) :
    su * (su + sd) * (1 - exp ((-sk) * sd * 0)) / (su + sd - su * exp ((-sk) * sd * 0)) = 0 := by
  norm_num

/-- The pair density divided by a single exponential rise with the same final value and the same relaxation rate equals sv / (sv − su·E1). -/
theorem ratio_of_pair_density_to_single_exponential (sk st su sd E1 sv xs : ℝ) (hsk : 0 < sk) (hst : 0 < st) (hsu : 0 < su) (hsd : 0 < sd)
    (hne : sv - su * E1 ≠ 0) (hne1 : su * (1 - E1) ≠ 0) (eE1 : E1 = exp ((-sk) * sd * st))
    (esv : sv = su + sd) (exs : xs = su * sv * (1 - E1) / (sv - su * E1)) :
    xs / (su * (1 - E1)) = sv / (sv - su * E1) := by
  subst exs esv eE1
  grind

/-- The inverse equilibrium constant of pairing, written as (sa − sx)·(sb − sx)/sx, has the derivative 1 − sa·sb/sx² with respect to the equilibrium pair density at fixed initial ion densities. -/
theorem deriv_inverse_equilibrium_constant_wrt_pair_density (sa sb sx : ℝ) (hsa : 0 < sa) (hsb : 0 < sb) (hsx : 0 < sx) :
    deriv (fun sx ↦ (sa - sx) * (sb - sx) / sx) sx = 1 - sa * sb / sx ^ 2 := by
  have hder : HasDerivAt (fun sx ↦ (sa - sx) * (sb - sx) / sx) _ sx :=
    (((hasDerivAt_id' _).const_sub sa).fun_mul ((hasDerivAt_id' _).const_sub sb)).fun_div (hasDerivAt_id' _) (by positivity)
  rw [hder.deriv]
  field_simp
  ring

end ReversiblePairingOfDonorAndAcceptor
